import Mathlib

/-!
# Balance field for an electron emitting polar optical phonons

An electron in a parabolic, isotropic band of mass m gains energy from an electric field and loses it by emitting longitudinal optical phonons of a single frequency ω. The coupling is the unscreened Fröhlich interaction, with golden-rule emission, empty final states and temperature tending to zero. The electron moves along the accelerating force, and the balance field is the field at which the mean gain and loss rates are equal. It is measured in units of F₀ = (q m ω / (4π ε₀ ħ)) (1/k_∞ − 1/k_s), with q the elementary charge and k_∞ and k_s the relative permittivities above and below the mode.

The symbol y is the electron energy, measured from the band bottom, divided by ħω. In the exact balance field u / cosh² u, this same ratio is written as cosh² u, with u ≥ 0. For y ≫ 1 the balance field is approximately log(4y) / (2y), with the natural logarithm.
-/

open Real

namespace BalanceFieldForAnElectronEmitting

/-- The derivative of the high-energy form of the balance field, log(4y) / (2y), with respect to the reduced energy y is (1 − log(4y)) / (2y²) for every y > 0. -/
theorem deriv_high_energy_balance_field (y : ℝ) (hy : 0 < y) :
    deriv (fun y ↦ log (4 * y) / (2 * y)) y = (1 - log (4 * y)) / (2 * y ^ 2) := by
  have hder : HasDerivAt (fun y ↦ log (4 * y) / (2 * y)) _ y :=
    (((hasDerivAt_id' _).const_mul 4).log (by positivity)).fun_div ((hasDerivAt_id' _).const_mul 2) (by positivity)
  rw [hder.deriv]
  field_simp

/-- The derivative of the full balance field, u / cosh² u, with respect to the energy parameter u is (1 − 2u tanh u) / cosh² u for every u > 0. -/
theorem deriv_full_balance_field (u : ℝ) (hu : 0 < u) :
    deriv (fun u ↦ u / (cosh u) ^ 2) u = (1 - 2 * u * tanh u) / (cosh u) ^ 2 := by
  have hder : HasDerivAt (fun u ↦ u / (cosh u) ^ 2) _ u :=
    (hasDerivAt_id' _).fun_div ((hasDerivAt_id' _).cosh.fun_pow 2) (by positivity)
  rw [hder.deriv]
  simp only [Real.sinh_eq, Real.cosh_eq, Real.tanh_eq_sinh_div_cosh]
  field_simp
  ring

end BalanceFieldForAnElectronEmitting
